import Mathlib

/-!
# Retention time of a stored 1 in a DRAM cell with constant leakage

A DRAM storage node has constant capacitance cs to a plate at fixed potential vpl. Written to potential v1, it loses charge through a constant leakage current il; after hold time t its potential is v1 − il·t/cs. For reading, a constant conductance g joins the node, then at potential vs, to a floating bitline with capacitance cb to ground, precharged to vp. Leakage during the read is neglected. At time u into the read, xs and xb are the node and bitline potentials; tau is the settling time constant and vf the common settled potential. The signal is vf − vp, and vm is the least signal the sense amplifier resolves. The retention time is tr = (cs/il)·(v1 − vp − (1 + cb/cs)·vm), meaningful when nonnegative. The charge margin is qm = cs·(v1 − vp) − (cs + cb)·vm. Potentials are measured from ground.
-/

open Real

namespace RetentionTimeOfAStoredIn

/-- When the node potential falls linearly as v1 − il·t/cs, the time derivative of the stored charge is −il. -/
theorem stored_charge_falls_at_leakage_rate (cs v1 vpl il t : ℝ) (hcs : 0 < cs) (hv1 : 0 < v1) (hvpl : 0 < vpl) (hil : 0 < il)
    (ht : 0 < t) :
    deriv (fun t ↦ cs * (v1 - il * t / cs - vpl)) t = -il := by
  have hder : HasDerivAt (fun t ↦ cs * (v1 - il * t / cs - vpl)) _ t :=
    (((((hasDerivAt_id' _).const_mul il).div_const cs).const_sub v1).sub_const vpl).const_mul cs
  rw [hder.deriv]
  field_simp

/-- The node potential xs, relaxing exponentially to vf with time constant tau = cs·cb/(g·(cs + cb)), satisfies cs·dxs/du = −g·(xs − xb). -/
theorem node_potential_satisfies_read_equation (cs cb vp vs g u tau vf xb xs : ℝ) (hcs : 0 < cs) (hcb : 0 < cb) (hvp : 0 < vp)
    (hvs : 0 < vs) (hg : 0 < g) (hu : 0 < u) (etau : tau = cs * cb / (g * (cs + cb)))
    (evf : vf = (cs * vs + cb * vp) / (cs + cb))
    (exb : xb = vf - cs / (cs + cb) * (vs - vp) * exp ((-u) / tau))
    (exs : xs = vf + cb / (cs + cb) * (vs - vp) * exp ((-u) / tau)) :
    cs * deriv (fun u ↦ (cs * vs + cb * vp) / (cs + cb) + cb / (cs + cb) * (vs - vp) * exp ((-u) / (cs * cb / (g * (cs + cb))))) u = (-g) * (xs - xb) := by
  subst exs exb evf etau
  have hder : HasDerivAt (fun u ↦ (cs * vs + cb * vp) / (cs + cb) + cb / (cs + cb) * (vs - vp) * exp ((-u) / (cs * cb / (g * (cs + cb))))) _ u :=
    (((hasDerivAt_id' _).fun_neg.div_const (cs * cb / (g * (cs + cb)))).exp.const_mul (cb / (cs + cb) * (vs - vp))).const_add ((cs * vs + cb * vp) / (cs + cb))
  rw [hder.deriv]
  field_simp
  ring

/-- The bitline potential xb, relaxing exponentially to vf with the same time constant, satisfies cb·dxb/du = g·(xs − xb). -/
theorem bitline_potential_satisfies_read_equation (cs cb vp vs g u tau vf xb xs : ℝ) (hcs : 0 < cs) (hcb : 0 < cb) (hvp : 0 < vp)
    (hvs : 0 < vs) (hg : 0 < g) (hu : 0 < u) (etau : tau = cs * cb / (g * (cs + cb)))
    (evf : vf = (cs * vs + cb * vp) / (cs + cb))
    (exb : xb = vf - cs / (cs + cb) * (vs - vp) * exp ((-u) / tau))
    (exs : xs = vf + cb / (cs + cb) * (vs - vp) * exp ((-u) / tau)) :
    cb * deriv (fun u ↦ (cs * vs + cb * vp) / (cs + cb) - cs / (cs + cb) * (vs - vp) * exp ((-u) / (cs * cb / (g * (cs + cb))))) u = g * (xs - xb) := by
  subst exs exb evf etau
  have hder : HasDerivAt (fun u ↦ (cs * vs + cb * vp) / (cs + cb) - cs / (cs + cb) * (vs - vp) * exp ((-u) / (cs * cb / (g * (cs + cb))))) _ u :=
    (((hasDerivAt_id' _).fun_neg.div_const (cs * cb / (g * (cs + cb)))).exp.const_mul (cs / (cs + cb) * (vs - vp))).const_sub ((cs * vs + cb * vp) / (cs + cb))
  rw [hder.deriv]
  field_simp
  ring

/-- For these node and bitline potentials, the difference xs − xb equals (vs − vp)·exp(−u/tau). -/
theorem node_bitline_difference_decays_exponentially (cs cb vp vs g u tau vf xb xs : ℝ) (hcs : 0 < cs) (hcb : 0 < cb) (hvp : 0 < vp)
    (hvs : 0 < vs) (hg : 0 < g) (hu : 0 < u) (etau : tau = cs * cb / (g * (cs + cb)))
    (evf : vf = (cs * vs + cb * vp) / (cs + cb))
    (exb : xb = vf - cs / (cs + cb) * (vs - vp) * exp ((-u) / tau))
    (exs : xs = vf + cb / (cs + cb) * (vs - vp) * exp ((-u) / tau)) :
    xs - xb = (vs - vp) * exp ((-u) / tau) := by
  subst exs exb evf etau
  field_simp
  ring

/-- With node and bitline both at vf = (cs·vs + cb·vp)/(cs + cb), their total charge equals the total charge before sharing. -/
theorem settled_potential_conserves_total_charge (cs cb vp vpl vs vf : ℝ) (hcs : 0 < cs) (hcb : 0 < cb) (hvp : 0 < vp) (hvpl : 0 < vpl)
    (hvs : 0 < vs) (evf : vf = (cs * vs + cb * vp) / (cs + cb)) :
    cs * (vs - vpl) + cb * vp = cs * (vf - vpl) + cb * vf := by
  subst evf
  field_simp
  ring

/-- The settled signal vf − vp is the transfer ratio cs/(cs + cb) times the node's excess vs − vp over the precharge. -/
theorem signal_eq_transfer_ratio_mul_node_excess (cs cb vp vs vf : ℝ) (hcs : 0 < cs) (hcb : 0 < cb) (hvp : 0 < vp) (hvs : 0 < vs)
    (evf : vf = (cs * vs + cb * vp) / (cs + cb)) :
    vf - vp = cs / (cs + cb) * (vs - vp) := by
  subst evf
  field_simp
  ring

/-- A node at the critical potential vp + (1 + cb/cs)·vm gives a settled signal of exactly vm. -/
theorem signal_at_critical_potential_eq_resolution (cs cb vp vm : ℝ) (hcs : 0 < cs) (hcb : 0 < cb) (hvp : 0 < vp) (hvm : 0 < vm) :
    (cs * (vp + (1 + cb / cs) * vm) + cb * vp) / (cs + cb) - vp = vm := by
  field_simp
  ring

/-- The linearly falling node potential, taken at t = tr, gives a settled signal of exactly vm. -/
theorem signal_at_retention_time_eq_resolution (cs cb v1 vp vm il tr : ℝ) (hcs : 0 < cs) (hcb : 0 < cb) (hv1 : 0 < v1) (hvp : 0 < vp)
    (hvm : 0 < vm) (hil : 0 < il) (etr : tr = cs / il * (v1 - vp - (1 + cb / cs) * vm)) :
    (cs * (v1 - il * tr / cs) + cb * vp) / (cs + cb) - vp = vm := by
  subst etr
  field_simp
  ring

/-- The retention time equals the charge margin divided by the leakage current. -/
theorem retention_time_eq_charge_margin_div_leakage (cs cb v1 vp vm il qm tr : ℝ) (hcs : 0 < cs) (hcb : 0 < cb) (hv1 : 0 < v1) (hvp : 0 < vp)
    (hvm : 0 < vm) (hil : 0 < il) (eqm : qm = cs * (v1 - vp) - (cs + cb) * vm)
    (etr : tr = cs / il * (v1 - vp - (1 + cb / cs) * vm)) :
    tr = qm / il := by
  subst etr eqm
  field_simp

/-- Collected by capacitance, the charge margin is cs·(v1 − vp − vm) − cb·vm. -/
theorem charge_margin_linear_in_capacitances (cs cb v1 vp vm qm : ℝ) (hcs : 0 < cs) (hcb : 0 < cb) (hv1 : 0 < v1) (hvp : 0 < vp)
    (hvm : 0 < vm) (eqm : qm = cs * (v1 - vp) - (cs + cb) * vm) :
    qm = cs * (v1 - vp - vm) - cb * vm := by
  subst eqm
  ring

/-- If v1 − vp − vm is nonzero, the retention time is (v1 − vp − vm)/il times the difference between cs and the threshold capacitance cb·vm/(v1 − vp − vm). -/
theorem retention_time_proportional_to_storage_capacitance_above_threshold (cs cb v1 vp vm il tr : ℝ) (hcs : 0 < cs) (hcb : 0 < cb) (hv1 : 0 < v1) (hvp : 0 < vp)
    (hvm : 0 < vm) (hil : 0 < il) (hne : v1 - vp - vm ≠ 0)
    (etr : tr = cs / il * (v1 - vp - (1 + cb / cs) * vm)) :
    tr = (v1 - vp - vm) * (cs - cb * vm / (v1 - vp - vm)) / il := by
  subst etr
  field_simp
  ring

/-- The retention time is vm/il times the difference between the limiting bitline capacitance cs·(v1 − vp − vm)/vm and cb. -/
theorem retention_time_proportional_to_bitline_capacitance_below_limit (cs cb v1 vp vm il tr : ℝ) (hcs : 0 < cs) (hcb : 0 < cb) (hv1 : 0 < v1) (hvp : 0 < vp)
    (hvm : 0 < vm) (hil : 0 < il) (etr : tr = cs / il * (v1 - vp - (1 + cb / cs) * vm)) :
    tr = vm * (cs * (v1 - vp - vm) / vm - cb) / il := by
  subst etr
  field_simp
  ring

end RetentionTimeOfAStoredIn
